import Mathlib

/-!
# Gas consumption and release in a sealed cavity, inferred from its pressure

A rigid, leak-free cavity of footprint area Av and depth hv is sealed by anodic bonding, trapping ideal gas at pressure pv and absolute temperature Tv. Its pressure is read at absolute temperature Wv; kv is Boltzmann's constant. Cooling alone would give the pressure pv·Wv/Tv. The walls bind a fraction yv of the trapped molecules, and floor and lid together release a net sv molecules per footprint area. In a variant, the footprint is a square of side Lv and the side walls release wv molecules per wall area.

Pressure plotted against inverse depth is a line with intercept av. A reference wafer, sealed and read alike but consuming no gas, has intercept bv, giving the consumed fraction as 1 − av/bv. In the gauge-offset theorem only, pv denotes the true reference intercept (the cooling-only pressure), and zv is an offset common to all readings.
-/

open Real

namespace GasConsumptionAndReleaseInA

/-- The ideal-gas pressure of the remaining trapped molecules plus the released ones is (1 − yv) times the cooling-only pressure plus a release term sv·kv·Wv/hv. The footprint area cancels. -/
theorem readout_pressure_from_molecule_count (pv Tv Wv hv kv Av sv yv : ℝ) (hpv : 0 < pv) (hTv : 0 < Tv) (hWv : 0 < Wv) (hhv : 0 < hv)
    (hkv : 0 < kv) (hAv : 0 < Av) (hsv : 0 < sv) (hyv : 0 < yv) :
    ((1 - yv) * pv * Av * hv / (kv * Tv) + sv * Av) * kv * Wv / (Av * hv) = (1 - yv) * pv * Wv / Tv + sv * kv * Wv / hv := by
  field_simp

/-- The apparent consumed fraction, one minus the ratio of the read-out pressure to the cooling-only pressure, equals yv − sv·kv·Tv/(pv·hv). It does not depend on the read-out temperature. -/
theorem apparent_consumed_fraction_eq_true_minus_release_term (pv Tv Wv hv kv sv yv : ℝ) (hpv : 0 < pv) (hTv : 0 < Tv) (hWv : 0 < Wv) (hhv : 0 < hv)
    (hkv : 0 < kv) (hsv : 0 < sv) (hyv : 0 < yv) :
    1 - ((1 - yv) * pv * Wv / Tv + sv * kv * Wv / hv) / (pv * Wv / Tv) = yv - sv * kv * Tv / (pv * hv) := by
  field_simp
  ring

/-- In a square cavity where only the side walls release gas, the apparent consumed fraction is lower than yv by 4·wv·kv·Tv/(Lv·pv), whatever the depth. -/
theorem side_wall_release_lowers_apparent_fraction_at_every_depth (pv Tv Wv hv kv Lv wv yv : ℝ) (hpv : 0 < pv) (hTv : 0 < Tv) (hWv : 0 < Wv) (hhv : 0 < hv)
    (hkv : 0 < kv) (hLv : 0 < Lv) (hwv : 0 < wv) (hyv : 0 < yv) :
    1 - ((1 - yv) * pv * Lv ^ 2 * hv / (kv * Tv) + 4 * Lv * hv * wv) * kv * Wv / (Lv ^ 2 * hv) / (pv * Wv / Tv) = yv - 4 * wv * kv * Tv / (Lv * pv) := by
  field_simp
  ring

/-- When the same gauge offset zv is added to the true intercepts (1 − yv)·pv and pv of the two wafers, the inferred consumed fraction has derivative −yv/pv with respect to zv at zero offset. -/
theorem gauge_offset_sensitivity_with_reference_wafer (pv yv : ℝ) (hpv : 0 < pv) (hyv : 0 < yv) (hne : pv + 0 ≠ 0) :
    deriv (fun zv ↦ 1 - ((1 - yv) * pv + zv) / (pv + zv)) 0 = (-yv) / pv := by
  have hder : HasDerivAt (fun zv ↦ 1 - ((1 - yv) * pv + zv) / (pv + zv)) _ 0 :=
    (((hasDerivAt_id' _).const_add ((1 - yv) * pv)).fun_div ((hasDerivAt_id' _).const_add pv) (by positivity)).const_sub 1
  rw [hder.deriv]
  field_simp
  ring

/-- The squares of the partial derivatives of the consumed fraction 1 − av/bv with respect to the two intercepts av and bv add up to (1 + (av/bv)²)/bv². -/
theorem sum_of_squared_sensitivities_to_intercepts (av bv : ℝ) (hav : 0 < av) (hbv : 0 < bv) :
    (deriv (fun av ↦ 1 - av / bv) av) ^ 2 + (deriv (fun bv ↦ 1 - av / bv) bv) ^ 2 = (1 + (av / bv) ^ 2) / bv ^ 2 := by
  have hder1 : HasDerivAt (fun av ↦ 1 - av / bv) _ av :=
    ((hasDerivAt_id' _).div_const bv).const_sub 1
  have hder2 : HasDerivAt (fun bv ↦ 1 - av / bv) _ bv :=
    ((hasDerivAt_const _ av).fun_div (hasDerivAt_id' _) (by positivity)).const_sub 1
  rw [hder1.deriv, hder2.deriv]
  ring

end GasConsumptionAndReleaseInA
